import Mathlib

/-!
# Rotational, anharmonicity and distortion constants of a diatomic molecule

A diatomic molecule moves on one Born–Oppenheimer potential V = ½f·r_e²·ξ²(1 + c1·ξ + c2·ξ² + …), with force constant f, equilibrium bond length r_e and relative stretch ξ = (r − r_e)/r_e. Perturbation theory about the harmonic oscillator in λ, where λ² = 2·Bs/om, gives levels Y + om·ss − x·ss² + Bs·yy − α·ss·yy − D·yy² + …; the perturbation expressions are taken as given. Here om is the vibrational quantum and Bs the rotational constant (both energies), vv the vibrational quantum number, ss = vv + 1/2, and yy = J(J+1) for rotational quantum number J. Further, mm is the electron mass, MM the reduced nuclear mass, hb is ħ, aa the Bohr radius, rho = r_e/aa, and κ⁴ = mm/MM. For a Morse potential W(1 − exp(−β(r − r_e)))², bb = β·r_e.
-/

open Real

namespace RotationalAnharmonicityAndDistortionConstantsOf

/-- The rotational constant hb²/(2·MM·r_e²) at bond length r_e = rho·aa equals the mass ratio κ⁴ = mm/MM times the Hartree energy hb²/(mm·aa²), divided by 2·rho². -/
theorem rotational_constant_eq_mass_ratio_times_hartree (mm MM hb aa rho : ℝ) (hmm : 0 < mm) (hMM : 0 < MM) (hhb : 0 < hb) (haa : 0 < aa)
    (hrho : 0 < rho) :
    hb ^ 2 / (2 * MM * (rho * aa) ^ 2) = mm / MM * (hb ^ 2 / (mm * aa ^ 2)) / (2 * rho ^ 2) := by
  field_simp

/-- For vv > 0, the contributions of the states vv ± 1 and vv ± 3 to the second-order sum for the cube of the dimensionless displacement add up to −(15/4)(vv + 1/2)² − 7/16. -/
theorem cubic_second_order_contributions_sum (vv : ℝ) (hvv : 0 < vv) :
    9 * (vv ^ 3 - (vv + 1) ^ 3) / 8 + (vv * (vv - 1) * (vv - 2) - (vv + 1) * (vv + 2) * (vv + 3)) / 24 = (-15) * (vv + 1 / 2) ^ 2 / 4 - 7 / 16 := by
  ring

/-- The first-order quartic and second-order cubic energy corrections, which carry the factor om·λ², combine to Y − x·ss², with the shift Y = Bs·(12·c2 − 7·c1²)/32 and the anharmonicity constant x = (3/2)·Bs·(5·c1²/4 − c2). -/
theorem anharmonic_correction_eq_shift_sub_quadratic_term (ss Bs om c1 c2 : ℝ) (hss : 0 < ss) (hBs : 0 < Bs) (hom : 0 < om) :
    om * (2 * Bs / om) * (c2 * (3 * ss ^ 2 / 2 + 3 / 8) / 2 - c1 ^ 2 * (15 * ss ^ 2 / 4 + 7 / 16) / 4) = Bs * (12 * c2 - 7 * c1 ^ 2) / 32 - 3 * Bs / 2 * (5 * c1 ^ 2 / 4 - c2) * ss ^ 2 := by
  field_simp
  ring

/-- For yy > 0, the two energy corrections linear in yy that carry the factor om·λ⁴ add up to −α·ss·yy, with the vibration–rotation constant α = −6·Bs²·(1 + c1)/om. -/
theorem vibration_rotation_correction_closed_form (ss Bs om yy c1 : ℝ) (hss : 0 < ss) (hBs : 0 < Bs) (hom : 0 < om) (hyy : 0 < yy) :
    om * (2 * Bs / om) ^ 2 * (3 * yy * ss / 2 + 2 * (-yy) * (c1 / 2) * ((-3) * ss / 2)) = (-((-6) * Bs ^ 2 * (1 + c1) / om)) * ss * yy := by
  field_simp
  ring

/-- With λ² = 2·Bs/om, the second-order expression om·λ⁶/2 for the centrifugal distortion constant D equals 4·Bs³/om². -/
theorem centrifugal_distortion_constant_closed_form (Bs om : ℝ) (hBs : 0 < Bs) (hom : 0 < om) :
    om * (2 * Bs / om) ^ 3 / 2 = 4 * Bs ^ 3 / om ^ 2 := by
  field_simp
  ring

/-- At yy = om/Bs, where the rigid-rotor energy equals the vibrational quantum, the product α·yy with α = −6·Bs²·(1 + c1)/om equals −6·(1 + c1)·Bs. -/
theorem vibration_rotation_term_at_fast_rotation (Bs om c1 : ℝ) (hBs : 0 < Bs) (hom : 0 < om) :
    (-6) * Bs ^ 2 * (1 + c1) / om * (om / Bs) = (-6) * (1 + c1) * Bs := by
  field_simp

/-- At yy = om/Bs, the centrifugal distortion term D·yy² with D = 4·Bs³/om² equals 4·Bs. -/
theorem centrifugal_distortion_term_at_fast_rotation (Bs om : ℝ) (hBs : 0 < Bs) (hom : 0 < om) :
    4 * Bs ^ 3 / om ^ 2 * (om / Bs) ^ 2 = 4 * Bs := by
  field_simp

/-- With the Morse coefficients c1 = −bb and c2 = 7·bb²/12 inserted, the anharmonicity constant x = (3/2)·Bs·(5·c1²/4 − c2) reduces to Bs·bb². -/
theorem morse_anharmonicity_constant (bb Bs : ℝ) (hbb : 0 < bb) (hBs : 0 < Bs) :
    3 * Bs / 2 * (5 * bb ^ 2 / 4 - 7 * bb ^ 2 / 12) = Bs * bb ^ 2 := by
  ring

end RotationalAnharmonicityAndDistortionConstantsOf
